import Mathlib

/-!
# Spin Fluctuations and Magnetic Volume Strain in a Metal

In a model of a magnetic intermetallic, each transition-metal atom carries a classical moment of variable length. The moment fluctuations are described by independent Gaussian modes. For one Cartesian component of a mode, q is the magnitude of the wave vector, v the mean square amplitude and th = k_B·T the thermal energy. The gradient energy of the mode is stiff·q²·v/2. The coefficient r, held fixed here, is twice the derivative of the mean local energy per atom with respect to the variance of that moment component.

The moments also couple to the volume. Here w is the uniform relative volume change, kv the bulk modulus times the volume per transition-metal atom, and X the mean square local moment. The coupling energy per atom is −gg·w·X, and the external pressure is zero.
-/

open Real

namespace SpinFluctuationsAndMagneticVolumeStrain

/-- At fixed r, the free-energy contribution of one fluctuation mode has zero derivative with respect to its mean square amplitude v at v = th/(r + stiff·q²). -/
theorem mode_free_energy_stationary_at_thermal_variance (q stiff r th : ℝ) (hq : 0 < q) (hstiff : 0 < stiff) (hr : 0 < r) (hth : 0 < th) :
    deriv (fun v ↦ (r + stiff * q ^ 2) * v / 2 - th * log v / 2) (th / (r + stiff * q ^ 2)) = 0 := by
  have hder : HasDerivAt (fun v ↦ (r + stiff * q ^ 2) * v / 2 - th * log v / 2) _ (th / (r + stiff * q ^ 2)) :=
    (((hasDerivAt_id' _).const_mul (r + stiff * q ^ 2)).div_const 2).fun_sub ((((hasDerivAt_id' _).log (by positivity)).const_mul th).div_const 2)
  rw [hder.deriv]
  field_simp
  ring

/-- At fixed mean square local moment X, the sum of elastic and magnetovolume coupling energy has zero derivative with respect to the relative volume change w at w = gg·X/kv. -/
theorem magnetoelastic_energy_stationary_at_volume_strain (kv gg X : ℝ) (hkv : 0 < kv) (hgg : 0 < gg) (hX : 0 < X) :
    deriv (fun w ↦ kv * w ^ 2 / 2 - gg * w * X) (gg * X / kv) = 0 := by
  have hder : HasDerivAt (fun w ↦ kv * w ^ 2 / 2 - gg * w * X) _ (gg * X / kv) :=
    ((((hasDerivAt_id' _).fun_pow 2).const_mul kv).div_const 2).fun_sub (((hasDerivAt_id' _).const_mul gg).mul_const X)
  rw [hder.deriv]
  grind

end SpinFluctuationsAndMagneticVolumeStrain
